import Mathlib

/-!
# Diffusion of oxygen to a spherical void in silicon

An isolated spherical void of fixed radius a in silicon captures dissolved oxygen, which forms a thin oxide on its wall. Cb is the oxygen concentration far from the void, Cw is the concentration of dissolved oxygen at the wall, Dd is the diffusivity of oxygen, and r is the distance from the centre of the void. The quantities a, Cb, Cw and Dd are positive. The diffusion field is assumed quasi-steady, and the concentration is taken to be the spherically symmetric solution of Laplace's equation, C(r) = Cb − (Cb − Cw)·a/r. By Fick's law, the net number of oxygen atoms reaching the wall per unit time is the wall area 4πa² times Dd times the derivative dC/dr at r = a.
-/

open Real

namespace DiffusionOfOxygenToASpherical

/-- At the wall of the void, r = a, the concentration profile Cb − (Cb − Cw)·a/r equals Cw. -/
theorem concentration_profile_takes_wall_value (a Cb Cw : ℝ) (ha : 0 < a) (hCb : 0 < Cb) (hCw : 0 < Cw) :
    Cb - (Cb - Cw) * a / a = Cw := by
  field_simp
  ring

/-- For the profile C(r) = Cb − (Cb − Cw)·a/r, the net number of oxygen atoms reaching the wall per unit time, 4πa²·Dd·dC/dr at r = a, equals 4πa·Dd·(Cb − Cw). -/
theorem oxygen_capture_rate_of_void (a Cb Cw Dd : ℝ) (ha : 0 < a) (hCb : 0 < Cb) (hCw : 0 < Cw) (hDd : 0 < Dd) :
    4 * π * a ^ 2 * Dd * deriv (fun r ↦ Cb - (Cb - Cw) * a / r) a = 4 * π * a * Dd * (Cb - Cw) := by
  have hder : HasDerivAt (fun r ↦ Cb - (Cb - Cw) * a / r) _ a :=
    ((hasDerivAt_const _ ((Cb - Cw) * a)).fun_div (hasDerivAt_id' _) (by positivity)).const_sub Cb
  rw [hder.deriv]
  field_simp
  ring

end DiffusionOfOxygenToASpherical
